import Mathlib

/-!
# Bond breaking in transistors under two stresses: sensitivity of the inferred parameters to the readings

Bias-temperature and hot-carrier stress break the same n0 initially intact interface bonds per area in a model transistor, independently and irreversibly, with first-order kinetics. The rate constants are uniform, constant in time and unchanged when the stresses are combined; ka is the bias-temperature rate constant and tau the stress time.

Three identical transistors give readings of broken bonds per area after the same time: a for bias-temperature stress alone, b for hot-carrier stress alone, and n for both together. The surviving fractions multiply, so the inferred bond supply is n0 = a·b/(a + b − n), where a + b − n is the overestimate from adding the separate damages. Likewise, ka·tau = ln(b/(n − a)).

A reading times the derivative with respect to it, with the other readings fixed, gives the first-order response to its relative error. The positive factor lam is a calibration factor common to all three readings.
-/

open Real

namespace BondBreakingInTransistorsUnderTwo

/-- The broken-bond density n0·(1 − exp(−ka·tau)) grows at a rate equal to ka times the density of bonds still intact. -/
theorem broken_bond_density_satisfies_first_order_kinetics (n0 ka tau : ℝ) (hn0 : 0 < n0) (hka : 0 < ka) (htau : 0 < tau) :
    deriv (fun tau ↦ n0 * (1 - exp ((-ka) * tau))) tau = ka * (n0 - n0 * (1 - exp ((-ka) * tau))) := by
  have hder : HasDerivAt (fun tau ↦ n0 * (1 - exp ((-ka) * tau))) _ tau :=
    (((hasDerivAt_id' _).const_mul (-ka)).exp.const_sub 1).const_mul n0
  rw [hder.deriv]
  ring

/-- The relative sensitivity (logarithmic derivative) of the inferred bond supply to the bias-temperature reading a is 1 − a/(a + b − n). -/
theorem bond_supply_relative_sensitivity_to_bias_temperature_reading (a b n : ℝ) (ha : 0 < a) (hb : 0 < b) (hn : 0 < n) (hne : a * b / (a + b - n) ≠ 0)
    (hne1 : a + b - n ≠ 0) :
    a * deriv (fun a ↦ a * b / (a + b - n)) a / (a * b / (a + b - n)) = 1 - a / (a + b - n) := by
  have hder : HasDerivAt (fun a ↦ a * b / (a + b - n)) _ a :=
    ((hasDerivAt_id' _).mul_const b).fun_div (((hasDerivAt_id' _).add_const b).sub_const n) hne1
  rw [hder.deriv]
  field_simp

/-- The relative sensitivity of the inferred bond supply to the hot-carrier reading b is 1 − b/(a + b − n). -/
theorem bond_supply_relative_sensitivity_to_hot_carrier_reading (a b n : ℝ) (ha : 0 < a) (hb : 0 < b) (hn : 0 < n) (hne : a * b / (a + b - n) ≠ 0)
    (hne1 : a + b - n ≠ 0) :
    b * deriv (fun b ↦ a * b / (a + b - n)) b / (a * b / (a + b - n)) = 1 - b / (a + b - n) := by
  have hder : HasDerivAt (fun b ↦ a * b / (a + b - n)) _ b :=
    ((hasDerivAt_id' _).const_mul a).fun_div (((hasDerivAt_id' _).const_add a).sub_const n) hne1
  rw [hder.deriv]
  field_simp

/-- The relative sensitivity of the inferred bond supply to the joint reading n is n/(a + b − n). -/
theorem bond_supply_relative_sensitivity_to_joint_reading (a b n : ℝ) (ha : 0 < a) (hb : 0 < b) (hn : 0 < n) (hne : a * b / (a + b - n) ≠ 0)
    (hne1 : a + b - n ≠ 0) :
    n * deriv (fun n ↦ a * b / (a + b - n)) n / (a * b / (a + b - n)) = n / (a + b - n) := by
  have hder : HasDerivAt (fun n ↦ a * b / (a + b - n)) _ n :=
    (hasDerivAt_const _ (a * b)).fun_div ((hasDerivAt_id' _).const_sub (a + b)) hne1
  rw [hder.deriv]
  field_simp
  ring

/-- The inferred product ka·tau = ln(b/(n − a)) changes, to first order, by a/(n − a) per unit relative change in the bias-temperature reading a. -/
theorem rate_constant_times_time_sensitivity_to_bias_temperature_reading (a b n : ℝ) (ha : 0 < a) (hb : 0 < b) (hn : 0 < n) (hne : n - a ≠ 0) :
    a * deriv (fun a ↦ log (b / (n - a))) a = a / (n - a) := by
  have hder : HasDerivAt (fun a ↦ log (b / (n - a))) _ a :=
    ((hasDerivAt_const _ b).fun_div ((hasDerivAt_id' _).const_sub n) hne).log (by positivity)
  rw [hder.deriv]
  field_simp
  ring

/-- To first order, the change in the inferred product ka·tau equals the relative change in the hot-carrier reading b. -/
theorem rate_constant_times_time_sensitivity_to_hot_carrier_reading (a b n : ℝ) (ha : 0 < a) (hb : 0 < b) (hn : 0 < n) (hne : n - a ≠ 0) :
    b * deriv (fun b ↦ log (b / (n - a))) b = 1 := by
  have hder : HasDerivAt (fun b ↦ log (b / (n - a))) _ b :=
    ((hasDerivAt_id' _).div_const (n - a)).log (by positivity)
  rw [hder.deriv]
  field_simp

/-- The inferred product ka·tau changes, to first order, by −n/(n − a) per unit relative change in the joint reading n. -/
theorem rate_constant_times_time_sensitivity_to_joint_reading (a b n : ℝ) (ha : 0 < a) (hb : 0 < b) (hn : 0 < n) (hne : n - a ≠ 0) :
    n * deriv (fun n ↦ log (b / (n - a))) n = (-n) / (n - a) := by
  have hder : HasDerivAt (fun n ↦ log (b / (n - a))) _ n :=
    ((hasDerivAt_const _ b).fun_div ((hasDerivAt_id' _).sub_const a) hne).log (by positivity)
  rw [hder.deriv]
  field_simp
  ring

/-- Multiplying all three readings by lam multiplies the inferred bond supply by lam. -/
theorem bond_supply_scales_with_common_calibration_factor (lam a b n : ℝ) (hlam : 0 < lam) (ha : 0 < a) (hb : 0 < b) (hn : 0 < n)
    (hne : lam * a + lam * b - lam * n ≠ 0) (hne1 : a + b - n ≠ 0) :
    lam * a * (lam * b) / (lam * a + lam * b - lam * n) = lam * a * b / (a + b - n) := by
  field_simp

/-- When all three readings are multiplied by lam, the inferred product ka·tau has zero derivative with respect to lam. -/
theorem rate_constant_times_time_insensitive_to_common_calibration_factor (lam a b n : ℝ) (hlam : 0 < lam) (ha : 0 < a) (hb : 0 < b) (hn : 0 < n)
    (hne : lam * n - lam * a ≠ 0) :
    deriv (fun lam ↦ log (lam * b / (lam * n - lam * a))) lam = 0 := by
  have hder : HasDerivAt (fun lam ↦ log (lam * b / (lam * n - lam * a))) _ lam :=
    (((hasDerivAt_id' _).mul_const b).fun_div (((hasDerivAt_id' _).mul_const n).fun_sub ((hasDerivAt_id' _).mul_const a)) hne).log (by positivity)
  rw [hder.deriv]
  ring

end BondBreakingInTransistorsUnderTwo
